import Mathlib

/-!
# Capture of OH radicals by arsine in competition with OH recombination

A discharge pulse instantly creates OH radicals at density r in a uniform, closed gas parcel with arsine density n, treated as constant. Each capture consumes one OH and one arsine molecule, with rate coefficient q. Recombination events occur at the rate wR² per volume, R being the OH density, and each consumes two radicals. Hence R changes at the rate −qnR − 2wR².

The variable t is time in units of the capture time 1/(qn), and th is θ = 2wr/(qn), the initial ratio of recombination loss to capture loss. Over the whole decay, the captured density is C = (qn/(2w)) ln(1 + θ), and the fraction of arsine removed is f = C/n. Define σ = 1 − θ/[(1 + θ) ln(1 + θ)]. All variables are positive; log is the natural logarithm.
-/

open Real

namespace CaptureOfOhRadicalsByArsine

/-- The scaled OH density x(t) = exp(−t)/[1 + θ(1 − exp(−t))] satisfies the rate equation dx/dt = −x − θx² for t > 0. -/
theorem oh_decay_satisfies_scaled_rate_equation (t th : ℝ) (ht : 0 < t) (hth : 0 < th) (hne : 1 + th * (1 - exp (-t)) ≠ 0) :
    deriv (fun t ↦ exp (-t) / (1 + th * (1 - exp (-t)))) t = (-exp (-t)) / (1 + th * (1 - exp (-t))) - th * (exp (-t) / (1 + th * (1 - exp (-t)))) ^ 2 := by
  have hder : HasDerivAt (fun t ↦ exp (-t) / (1 + th * (1 - exp (-t)))) _ t :=
    (hasDerivAt_id' _).fun_neg.exp.fun_div ((((hasDerivAt_id' _).fun_neg.exp.const_sub 1).const_mul th).const_add 1) hne
  rw [hder.deriv]
  field_simp

/-- At fixed q, n and w, the captured density C responds to the initial OH density r according to r·(∂C/∂r)/C = θ/[(1 + θ) ln(1 + θ)], which is 1 − σ. -/
theorem captured_density_elasticity_in_initial_oh_density (q n w r : ℝ) (hq : 0 < q) (hn : 0 < n) (hw : 0 < w) (hr : 0 < r)
    (hne : q * n / (2 * w) * log (1 + 2 * w * r / (q * n)) ≠ 0)
    (hne1 : (1 + 2 * w * r / (q * n)) * log (1 + 2 * w * r / (q * n)) ≠ 0) :
    r * deriv (fun r ↦ q * n / (2 * w) * log (1 + 2 * w * r / (q * n))) r / (q * n / (2 * w) * log (1 + 2 * w * r / (q * n))) = 2 * w * r / (q * n) / ((1 + 2 * w * r / (q * n)) * log (1 + 2 * w * r / (q * n))) := by
  have hder : HasDerivAt (fun r ↦ q * n / (2 * w) * log (1 + 2 * w * r / (q * n))) _ r :=
    (((((hasDerivAt_id' _).const_mul (2 * w)).div_const (q * n)).const_add 1).log (by positivity)).const_mul (q * n / (2 * w))
  rw [hder.deriv]
  field_simp

/-- At fixed q, n and r, the captured density C responds to the recombination coefficient w according to w·(∂C/∂w)/C = −σ. -/
theorem captured_density_elasticity_in_recombination_coefficient (q n w r : ℝ) (hq : 0 < q) (hn : 0 < n) (hw : 0 < w) (hr : 0 < r)
    (hne : q * n / (2 * w) * log (1 + 2 * w * r / (q * n)) ≠ 0)
    (hne1 : (1 + 2 * w * r / (q * n)) * log (1 + 2 * w * r / (q * n)) ≠ 0) :
    w * deriv (fun w ↦ q * n / (2 * w) * log (1 + 2 * w * r / (q * n))) w / (q * n / (2 * w) * log (1 + 2 * w * r / (q * n))) = -(1 - 2 * w * r / (q * n) / ((1 + 2 * w * r / (q * n)) * log (1 + 2 * w * r / (q * n)))) := by
  have hder : HasDerivAt (fun w ↦ q * n / (2 * w) * log (1 + 2 * w * r / (q * n))) _ w :=
    ((hasDerivAt_const _ (q * n)).fun_div ((hasDerivAt_id' _).const_mul 2) (by positivity)).fun_mul ((((((hasDerivAt_id' _).const_mul 2).mul_const r).div_const (q * n)).const_add 1).log (by positivity))
  rw [hder.deriv]
  grind

/-- At fixed q, w and r, the fraction f of arsine removed responds to the arsine density n according to n·(∂f/∂n)/f = −θ/[(1 + θ) ln(1 + θ)], which is −(1 − σ). -/
theorem removed_fraction_elasticity_in_arsine_density (q n w r : ℝ) (hq : 0 < q) (hn : 0 < n) (hw : 0 < w) (hr : 0 < r)
    (hne : q / (2 * w) * log (1 + 2 * w * r / (q * n)) ≠ 0)
    (hne1 : (1 + 2 * w * r / (q * n)) * log (1 + 2 * w * r / (q * n)) ≠ 0) :
    n * deriv (fun n ↦ q / (2 * w) * log (1 + 2 * w * r / (q * n))) n / (q / (2 * w) * log (1 + 2 * w * r / (q * n))) = -(2 * w * r / (q * n) / ((1 + 2 * w * r / (q * n)) * log (1 + 2 * w * r / (q * n)))) := by
  have hder : HasDerivAt (fun n ↦ q / (2 * w) * log (1 + 2 * w * r / (q * n))) _ n :=
    ((((hasDerivAt_const _ (2 * w * r)).fun_div ((hasDerivAt_id' _).const_mul q) (by positivity)).const_add 1).log (by positivity)).const_mul (q / (2 * w))
  rw [hder.deriv]
  field_simp
  ring

/-- The polynomial (1 + θ)³ − (1 + 3θ)², used to compare C before and after a rise in humidity assumed to double r and multiply w by 3/2, equals θ(θ² − 6θ − 3). Here θ is the value before the rise. -/
theorem humidity_comparison_polynomial_factorization (th : ℝ) (hth : 0 < th) :
    (1 + th) ^ 3 - (1 + 3 * th) ^ 2 = th * (th ^ 2 - 6 * th - 3) := by
  ring

end CaptureOfOhRadicalsByArsine
